import Mathlib

/-!
# Sheath edge, ion flux and electron escape energy at a floating wall

A plasma loses Maxwellian electrons (temperature Tₑ in volts) and singly charged, collisionless ions (mass M, charge e) to a floating wall.

Ions enter the sheath with speed uₛ. With q = eTₑ/(Muₛ²) and x the potential drop from the sheath edge divided by Tₑ, the ion and electron densities relative to their common edge value are 1/√(1+2qx) and exp(−x).

In the quasineutral flow before the sheath, x is instead the drop below the plasma body in volts, and t = Tₑ. Ions starting from rest have flux density proportional to √x·exp(−x/t).

With b = 1/Tₑ and Ph the drop from body to wall, the escape rate per electron is k ∝ exp(−b·Ph)/√b. The mean total energy of escaping electrons, in volts, is taken as 3/(2b) − ∂(ln k)/∂b at fixed Ph (Tolman's theorem). Equal electron and ion losses make b·Ph constant.
-/

open Real

namespace SheathEdgeIonFluxAndElectron

/-- At the sheath edge x = 0, the derivative of the relative ion density minus the relative electron density with respect to the scaled potential drop x is 1 − q. -/
theorem space_charge_slope_at_sheath_edge (q : ℝ) (hq : 0 < q) (hne : √(1 + 2 * q * 0) ≠ 0) :
    deriv (fun x ↦ 1 / √(1 + 2 * q * x) - exp (-x)) 0 = 1 - q := by
  have hder : HasDerivAt (fun x ↦ 1 / √(1 + 2 * q * x) - exp (-x)) _ 0 :=
    ((hasDerivAt_const _ 1).fun_div ((((hasDerivAt_id' _).const_mul (2 * q)).const_add 1).sqrt (by positivity)) (by positivity)).fun_sub (hasDerivAt_id' _).fun_neg.exp
  rw [hder.deriv]
  simp
  ring

/-- In the quasineutral flow, the logarithmic derivative of the ion flux density with respect to the potential drop x > 0 is 1/(2x) − 1/t. -/
theorem log_derivative_of_ion_flux_density (x t : ℝ) (hx : 0 < x) (ht : 0 < t) :
    deriv (fun x ↦ log (√x * exp ((-x) / t))) x = 1 / (2 * x) - 1 / t := by
  have hder : HasDerivAt (fun x ↦ log (√x * exp ((-x) / t))) _ x :=
    (((hasDerivAt_id' _).sqrt (by positivity)).fun_mul ((hasDerivAt_id' _).fun_neg.div_const t).exp).log (by positivity)
  rw [hder.deriv]
  field_simp
  rw [Real.sq_sqrt (by positivity)]
  ring

/-- For the escape rate k ∝ exp(−b·Ph)/√b with the barrier Ph held fixed, Tolman's expression 3/(2b) − ∂(ln k)/∂b equals 2/b + Ph, that is, 2Tₑ plus the barrier. -/
theorem tolman_escape_energy_at_fixed_barrier (b Ph : ℝ) (hb : 0 < b) (hPh : 0 < Ph) :
    3 / (2 * b) - deriv (fun b ↦ log (1 / √b * exp ((-b) * Ph))) b = 2 / b + Ph := by
  have hder : HasDerivAt (fun b ↦ log (1 / √b * exp ((-b) * Ph))) _ b :=
    (((hasDerivAt_const _ 1).fun_div ((hasDerivAt_id' _).sqrt (by positivity)) (by positivity)).fun_mul ((hasDerivAt_id' _).fun_neg.mul_const Ph).exp).log (by positivity)
  rw [hder.deriv]
  field_simp
  rw [Real.sq_sqrt (by positivity)]
  ring

/-- If the floating condition is inserted before differentiating, so that k ∝ 1/√b, the expression 3/(2b) − d(ln k)/db equals 2/b, that is, 2Tₑ with no barrier term. -/
theorem tolman_expression_lacks_barrier_if_floating_condition_inserted_first (b : ℝ) (hb : 0 < b) :
    3 / (2 * b) - deriv (fun b ↦ log (1 / √b)) b = 2 / b := by
  have hder : HasDerivAt (fun b ↦ log (1 / √b)) _ b :=
    ((hasDerivAt_const _ 1).fun_div ((hasDerivAt_id' _).sqrt (by positivity)) (by positivity)).log (by positivity)
  rw [hder.deriv]
  field_simp
  rw [Real.sq_sqrt (by positivity)]
  ring

end SheathEdgeIonFluxAndElectron
